import Mathlib

/-!
# Germanium diffusion in silicon with a vacancy gradient

Dilute germanium in silicon diffuses along x through two independent channels: as germanium–vacancy pairs in local equilibrium, and by single exchanges with dilute vacancies. Temperature and stress are uniform, and there is no electric field.

Relative to their values at x = 0, the germanium concentration is exp(p·x) and the vacancy concentration is 1 + u·x, so p and u are the logarithmic slopes at x = 0. Lattice planes are d apart. P and X are the germanium diffusivities at x = 0 by pairs and by exchange.

The flux at x = 0 towards −x, times a time τ and divided by the germanium concentration, is the length a1 + b1·p. Here b1 = τ(P + X), a1 = τ(P − X)·e1, and e1 is the measured u. The independent standard errors of a1, b1 and e1 are s1, s2 and s3.
-/

open Real

namespace GermaniumDiffusionInSiliconWithA

/-- The negative gradient of the product of both concentrations is minus the vacancy concentration times a sum of two terms. These are the germanium gradient, and the germanium concentration times the logarithmic vacancy gradient. -/
theorem pair_flux_from_concentration_product (x p u : ℝ) (hx : 0 < x) (hp : 0 < p) (hu : 0 < u) :
    -deriv (fun x ↦ exp (p * x) * (1 + u * x)) x = (-(1 + u * x)) * (p * exp (p * x) + exp (p * x) * deriv (fun x ↦ log (1 + u * x)) x) := by
  have hder1 : HasDerivAt (fun x ↦ exp (p * x) * (1 + u * x)) _ x :=
    ((hasDerivAt_id' _).const_mul p).exp.fun_mul (((hasDerivAt_id' _).const_mul u).const_add 1)
  have hder2 : HasDerivAt (fun x ↦ log (1 + u * x)) _ x :=
    (((hasDerivAt_id' _).const_mul u).const_add 1).log (by positivity)
  rw [hder1.deriv, hder2.deriv]
  field_simp

/-- To first order in d, the difference between forward and backward exchanges is proportional to the germanium concentration times the vacancy gradient, minus the vacancy concentration times the germanium gradient. -/
theorem exchange_jump_difference_first_order (x p u : ℝ) (hx : 0 < x) (hp : 0 < p) (hu : 0 < u) :
    deriv (fun d ↦ exp (p * x) * (1 + u * (x + d)) - exp (p * (x + d)) * (1 + u * x)) 0 = exp (p * x) * u - p * exp (p * x) * (1 + u * x) := by
  have hder : HasDerivAt (fun d ↦ exp (p * x) * (1 + u * (x + d)) - exp (p * (x + d)) * (1 + u * x)) _ 0 :=
    (((((hasDerivAt_id' _).const_add x).const_mul u).const_add 1).const_mul (exp (p * x))).fun_sub ((((hasDerivAt_id' _).const_add x).const_mul p).exp.mul_const (1 + u * x))
  rw [hder.deriv]
  ring

/-- The pair term P(p + u) and the exchange term X(p − u) add up to the total diffusivity P + X times one effective slope. In this slope, u has the weight (P − X)/(P + X). -/
theorem sum_of_pair_and_exchange_terms (p u P X : ℝ) (hp : 0 < p) (hu : 0 < u) (hP : 0 < P) (hX : 0 < X) :
    P * (p + u) + X * (p - u) = (P + X) * (p + (P - X) / (P + X) * u) := by
  field_simp
  ring

/-- The first-order squared error of the drift coefficient a1/(b1·e1), which is (P − X)/(P + X), equals the coefficient squared times the sum of the squared relative errors of a1, b1 and e1. -/
theorem drift_coefficient_error_propagation (a1 b1 e1 s1 s2 s3 : ℝ) (ha1 : 0 < a1) (hb1 : 0 < b1) (he1 : 0 < e1) (hs1 : 0 < s1)
    (hs2 : 0 < s2) (hs3 : 0 < s3) :
    (deriv (fun a1 ↦ a1 / (b1 * e1)) a1 * s1) ^ 2 + (deriv (fun b1 ↦ a1 / (b1 * e1)) b1 * s2) ^ 2 + (deriv (fun e1 ↦ a1 / (b1 * e1)) e1 * s3) ^ 2 = (a1 / (b1 * e1)) ^ 2 * ((s1 / a1) ^ 2 + (s2 / b1) ^ 2 + (s3 / e1) ^ 2) := by
  have hder1 : HasDerivAt (fun a1 ↦ a1 / (b1 * e1)) _ a1 :=
    (hasDerivAt_id' _).div_const (b1 * e1)
  have hder2 : HasDerivAt (fun b1 ↦ a1 / (b1 * e1)) _ b1 :=
    (hasDerivAt_const _ a1).fun_div ((hasDerivAt_id' _).mul_const e1) (by positivity)
  have hder3 : HasDerivAt (fun e1 ↦ a1 / (b1 * e1)) _ e1 :=
    (hasDerivAt_const _ a1).fun_div ((hasDerivAt_id' _).const_mul b1) (by positivity)
  rw [hder1.deriv, hder2.deriv, hder3.deriv]
  field_simp
  ring

/-- The quantity (−b1 − a1/e1)/2 is −τP, the pair diffusivity times −τ. Its first-order squared error is a quarter of the sum of s2², s1²/e1² and a1²·s3²/e1⁴. -/
theorem pair_diffusivity_error_propagation (a1 b1 e1 s1 s2 s3 : ℝ) (ha1 : 0 < a1) (hb1 : 0 < b1) (he1 : 0 < e1) (hs1 : 0 < s1)
    (hs2 : 0 < s2) (hs3 : 0 < s3) :
    (deriv (fun a1 ↦ ((-b1) - a1 / e1) / 2) a1 * s1) ^ 2 + (deriv (fun b1 ↦ ((-b1) - a1 / e1) / 2) b1 * s2) ^ 2 + (deriv (fun e1 ↦ ((-b1) - a1 / e1) / 2) e1 * s3) ^ 2 = (s2 ^ 2 + s1 ^ 2 / e1 ^ 2 + a1 ^ 2 * s3 ^ 2 / e1 ^ 4) / 4 := by
  have hder1 : HasDerivAt (fun a1 ↦ ((-b1) - a1 / e1) / 2) _ a1 :=
    (((hasDerivAt_id' _).div_const e1).const_sub (-b1)).div_const 2
  have hder2 : HasDerivAt (fun b1 ↦ ((-b1) - a1 / e1) / 2) _ b1 :=
    ((hasDerivAt_id' _).fun_neg.sub_const (a1 / e1)).div_const 2
  have hder3 : HasDerivAt (fun e1 ↦ ((-b1) - a1 / e1) / 2) _ e1 :=
    (((hasDerivAt_const _ a1).fun_div (hasDerivAt_id' _) (by positivity)).const_sub (-b1)).div_const 2
  rw [hder1.deriv, hder2.deriv, hder3.deriv]
  ring

end GermaniumDiffusionInSiliconWithA
